import Mathlib

/-!
# Accumulation of inert gas between two oxidising silicon wafers

Two coaxial silicon wafers of radius a, separated by a gap s, each consume O₂ at the uniform molar flux Jf per unit surface area. The gap holds O₂ and an inert gas that is not consumed. The state is steady and axially symmetric, with uniform total molar density ct and binary diffusion coefficient Df. At distance r from the axis, Nr = −Jf·r/s is the total radial molar flux (positive outward), and yp is the inert mole fraction, with edge value ye. By Fick's law, a species' flux is its mole fraction times Nr, minus ct·Df times the r-derivative of that fraction.

The last two theorems concern a two-dimensional solution, in which the inert fraction y obeys ln y = C + Jf·(z² − r²/2)/(s·ct·Df), with C a constant and z the height above the midplane.
-/

open Real

namespace AccumulationOfInertGasBetweenTwo

/-- The radial oxygen flux −Jf·r/s satisfies the steady oxygen balance: its cylindrical divergence equals −2·Jf/s, the sink due to the two wafer surfaces. -/
theorem linear_flux_satisfies_oxygen_balance (r s Jf : ℝ) (hr : 0 < r) (hs : 0 < s) (hJf : 0 < Jf) :
    deriv (fun r ↦ r * ((-Jf) * r / s)) r / r = (-2) * Jf / s := by
  have hder : HasDerivAt (fun r ↦ r * ((-Jf) * r / s)) _ r :=
    (hasDerivAt_id' _).fun_mul (((hasDerivAt_id' _).const_mul (-Jf)).div_const s)
  rw [hder.deriv]
  field_simp
  ring

/-- For the profile yp = ye·exp(Jf·(a² − r²)/(2·s·ct·Df)), transport of inert gas with the mean flow and its diffusion cancel, so its net radial flux is zero. -/
theorem inert_flux_vanishes_for_gaussian_profile (r a s Jf ct Df ye Nr yp : ℝ) (hr : 0 < r) (ha : 0 < a) (hs : 0 < s) (hJf : 0 < Jf)
    (hct : 0 < ct) (hDf : 0 < Df) (hye : 0 < ye) (eNr : Nr = (-Jf) * r / s)
    (eyp : yp = ye * exp (Jf * (a ^ 2 - r ^ 2) / (2 * s * ct * Df))) :
    yp * Nr - ct * Df * deriv (fun r ↦ ye * exp (Jf * (a ^ 2 - r ^ 2) / (2 * s * ct * Df))) r = 0 := by
  subst eyp eNr
  have hder : HasDerivAt (fun r ↦ ye * exp (Jf * (a ^ 2 - r ^ 2) / (2 * s * ct * Df))) _ r :=
    (((((hasDerivAt_id' _).fun_pow 2).const_sub (a ^ 2)).const_mul Jf).div_const (2 * s * ct * Df)).exp.const_mul ye
  rw [hder.deriv]
  field_simp
  ring

/-- For the oxygen fraction 1 − yp, with the same profile yp, the mean-flow and diffusive parts of the oxygen flux add up to the total flux Nr = −Jf·r/s. -/
theorem oxygen_flux_equals_total_flux (r a s Jf ct Df ye Nr yp : ℝ) (hr : 0 < r) (ha : 0 < a) (hs : 0 < s) (hJf : 0 < Jf)
    (hct : 0 < ct) (hDf : 0 < Df) (hye : 0 < ye) (eNr : Nr = (-Jf) * r / s)
    (eyp : yp = ye * exp (Jf * (a ^ 2 - r ^ 2) / (2 * s * ct * Df))) :
    (1 - yp) * Nr - ct * Df * deriv (fun r ↦ 1 - ye * exp (Jf * (a ^ 2 - r ^ 2) / (2 * s * ct * Df))) r = Nr := by
  subst eyp eNr
  have hder : HasDerivAt (fun r ↦ 1 - ye * exp (Jf * (a ^ 2 - r ^ 2) / (2 * s * ct * Df))) _ r :=
    ((((((hasDerivAt_id' _).fun_pow 2).const_sub (a ^ 2)).const_mul Jf).div_const (2 * s * ct * Df)).exp.const_mul ye).const_sub 1
  rw [hder.deriv]
  field_simp
  ring

/-- In the two-dimensional solution, ln y at the wafer surface z = s/2 exceeds its midplane value at the same radius by Jf·s/(4·ct·Df). -/
theorem log_inert_fraction_change_across_half_gap (r s Jf ct Df : ℝ) (hr : 0 < r) (hs : 0 < s) (hJf : 0 < Jf) (hct : 0 < ct) (hDf : 0 < Df) :
    Jf * ((s / 2) ^ 2 - r ^ 2 / 2) / (s * ct * Df) - Jf * (0 ^ 2 - r ^ 2 / 2) / (s * ct * Df) = Jf * s / (4 * ct * Df) := by
  field_simp
  ring

/-- The change of ln y across half the gap, Jf·s/(4·ct·Df), divided by its change from edge to axis, Jf·a²/(2·s·ct·Df), equals s²/(2·a²). -/
theorem ratio_of_transverse_to_radial_log_change (a s Jf ct Df : ℝ) (ha : 0 < a) (hs : 0 < s) (hJf : 0 < Jf) (hct : 0 < ct) (hDf : 0 < Df) :
    Jf * s / (4 * ct * Df) / (Jf * a ^ 2 / (2 * s * ct * Df)) = s ^ 2 / (2 * a ^ 2) := by
  field_simp
  ring

end AccumulationOfInertGasBetweenTwo
